import Mathlib

/-!
# Strength and end condition of a crystal neck under an off-centre weight

A round, linearly elastic neck carries a crystal whose weight W acts off-centre. In the first theorem, D is the neck diameter, b the distance of the weight's line of action from the centre of the section, and S the tensile stress at failure. The allowed weight is π S D³/(4(D + 8b)).

In the second theorem, the neck is uniform, has length L and is clamped vertically at its upper end. The crystal is rigid, and slopes are small. Here b is the distance of the crystal's centre of mass from the neck axis before loading, hh the depth of the centre of mass below the neck's lower end, and k = √(W/(EI)), with Young's modulus E and second moment of area I of the section. The variable x is the depth below the clamp.
-/

open Real

namespace StrengthAndEndConditionOfA

/-- At fixed offset and failure stress, the local exponent of the allowed weight in the neck diameter, d ln Wₐ/d ln D, is 2 + 8b/(D + 8b). -/
theorem allowed_weight_local_exponent_in_diameter (D b S : ℝ) (hD : 0 < D) (hb : 0 < b) (hS : 0 < S) :
    D * deriv (fun D ↦ log (π * S * D ^ 3 / (4 * (D + 8 * b)))) D = 2 + 8 * b / (D + 8 * b) := by
  have hder : HasDerivAt (fun D ↦ log (π * S * D ^ 3 / (4 * (D + 8 * b)))) _ D :=
    ((((hasDerivAt_id' _).fun_pow 3).const_mul (π * S)).fun_div (((hasDerivAt_id' _).add_const (8 * b)).const_mul 4) (by positivity)).log (by positivity)
  rw [hder.deriv]
  field_simp
  ring

/-- The lever arm u(x) = b cosh(kx)/(cosh(kL) + hh k sinh(kL)) satisfies the condition u(L) + hh u′(L) = b at the lower end of the neck. -/
theorem lever_arm_profile_satisfies_lower_end_condition (b k L hh : ℝ) (hb : 0 < b) (hk : 0 < k) (hL : 0 < L) (hhh : 0 < hh) :
    b * cosh (k * L) / (cosh (k * L) + hh * k * sinh (k * L)) + hh * deriv (fun x ↦ b * cosh (k * x) / (cosh (k * L) + hh * k * sinh (k * L))) L = b := by
  have hder : HasDerivAt (fun x ↦ b * cosh (k * x) / (cosh (k * L) + hh * k * sinh (k * L))) _ L :=
    (((hasDerivAt_id' _).const_mul k).cosh.const_mul b).div_const (cosh (k * L) + hh * k * sinh (k * L))
  rw [hder.deriv]
  field_simp

end StrengthAndEndConditionOfA
